import Mathlib

/-!
# Saturation transfer between two exchanging sites: ideal decay and saturation rates in a finite field

A spin-1/2 nucleus jumps between sites A and B with longitudinal magnetisations M_A and M_B; ka is the A→B rate constant.

Ideal saturation holds M_B at zero from time t = 0. Ra is A's longitudinal relaxation rate, mt is M_A at t divided by its thermal value, and fid is mt's plateau.

For finite irradiation, both sites share the exchange constant ka and their relaxation rates, Rt being the transverse one. A field with angular nutation frequency om is resonant with B; A is offset by the angular frequency De. Abbreviate rs = Rt+ka, aa = rs²−ka², nn = aa²+rs²·De². Eliminating the steady transverse magnetisations from the Bloch equations with exchange leaves the field terms −wAs·M_A−wXs·M_B in dM_A/dt and −wXs·M_A−wBs·M_B in dM_B/dt. The saturation rates wAs = om²·aa·rs/nn, wBs = om²·rs·(aa+De²)/nn and wXs = om²·aa·ka/nn are taken as given.
-/

open Real

namespace SaturationTransferBetweenTwoExchangingSites

/-- For t > 0, the normalised magnetisation mt = fid + (1 − fid)·exp(−(Ra + ka)·t), with fid = Ra/(Ra + ka), satisfies the equation of motion of site A under ideal saturation of B: its time derivative is −Ra·(mt − 1) − ka·mt. -/
theorem exponential_decay_solves_ideal_saturation_equation (t Ra ka fid mt : ℝ) (ht : 0 < t) (hRa : 0 < Ra) (hka : 0 < ka)
    (efid : fid = Ra / (Ra + ka)) (emt : mt = fid + (1 - fid) * exp ((-(Ra + ka)) * t)) :
    deriv (fun t ↦ Ra / (Ra + ka) + (1 - Ra / (Ra + ka)) * exp ((-(Ra + ka)) * t)) t = (-Ra) * (mt - 1) - ka * mt := by
  subst emt efid
  have hder : HasDerivAt (fun t ↦ Ra / (Ra + ka) + (1 - Ra / (Ra + ka)) * exp ((-(Ra + ka)) * t)) _ t :=
    (((hasDerivAt_id' _).const_mul (-(Ra + ka))).exp.const_mul (1 - Ra / (Ra + ka))).const_add (Ra / (Ra + ka))
  rw [hder.deriv]
  field_simp
  ring

/-- The determinant wAs·wBs − wXs² of the matrix of saturation rates equals om⁴·aa/nn. -/
theorem determinant_of_saturation_rates (ka om De Rt rs aa nn wAs wBs wXs : ℝ) (hka : 0 < ka) (hom : 0 < om) (hDe : 0 < De)
    (hRt : 0 < Rt) (hne : nn ≠ 0) (ers : rs = Rt + ka) (eaa : aa = rs ^ 2 - ka ^ 2)
    (enn : nn = aa ^ 2 + rs ^ 2 * De ^ 2) (ewAs : wAs = om ^ 2 * aa * rs / nn)
    (ewBs : wBs = om ^ 2 * rs * (aa + De ^ 2) / nn) (ewXs : wXs = om ^ 2 * aa * ka / nn) :
    wAs * wBs - wXs ^ 2 = om ^ 4 * aa / nn := by
  subst ewXs ewBs ewAs enn eaa ers
  field_simp
  ring

/-- The direct saturation rate wAs of the off-resonant line A falls short of om²·rs/De² by exactly om²·rs·(aa² + ka²·De²)/(De²·nn). -/
theorem off_resonance_saturation_rate_gap_to_estimate (ka om De Rt rs aa nn wAs : ℝ) (hka : 0 < ka) (hom : 0 < om) (hDe : 0 < De)
    (hRt : 0 < Rt) (hne : nn ≠ 0) (hne1 : De ^ 2 * nn ≠ 0) (ers : rs = Rt + ka)
    (eaa : aa = rs ^ 2 - ka ^ 2) (enn : nn = aa ^ 2 + rs ^ 2 * De ^ 2)
    (ewAs : wAs = om ^ 2 * aa * rs / nn) :
    om ^ 2 * rs / De ^ 2 - wAs = om ^ 2 * rs * (aa ^ 2 + ka ^ 2 * De ^ 2) / (De ^ 2 * nn) := by
  subst ewAs enn eaa ers
  field_simp
  ring

/-- The saturation rate wBs of the irradiated line B exceeds om²/rs by exactly om²·aa·ka²/(rs·nn). -/
theorem resonant_saturation_rate_excess_over_estimate (ka om De Rt rs aa nn wBs : ℝ) (hka : 0 < ka) (hom : 0 < om) (hDe : 0 < De)
    (hRt : 0 < Rt) (hne : nn ≠ 0) (hne1 : rs * nn ≠ 0) (ers : rs = Rt + ka)
    (eaa : aa = rs ^ 2 - ka ^ 2) (enn : nn = aa ^ 2 + rs ^ 2 * De ^ 2)
    (ewBs : wBs = om ^ 2 * rs * (aa + De ^ 2) / nn) :
    wBs - om ^ 2 / rs = om ^ 2 * aa * ka ^ 2 / (rs * nn) := by
  subst ewBs enn eaa ers
  field_simp
  ring

end SaturationTransferBetweenTwoExchangingSites
